import Mathlib

/-!
# Polaron energy bound: mode integrand and steered paths

An electron in a parabolic band couples linearly to one dispersionless longitudinal optical phonon mode. Its ground-state energy is bounded from above in two ways, in units with ħ, the band mass and the phonon frequency equal to 1.

With a Gaussian trial action, A > 0 is the ratio of the trial action to the free action for a path mode at one frequency. The first integral of the bound has the integrand ln A + 1/A − 1, up to the prefactor 3/(2π).

With a steered random walk, u is one Cartesian component of the drift velocity added to Brownian motion. Integrating out the phonons gives a path the weight exp(−W), and Φ is minus the logarithm of the free-path mean of exp(−W), given the path so far. The real number z is the same component of the coefficient vector in dΦ = z·dx + ½z² dt.
-/

open Real

namespace PolaronEnergyBoundModeIntegrandAnd

/-- For A > 0, the derivative of the integrand ln A + 1/A − 1 with respect to A is (A − 1)/A². -/
theorem deriv_bound_integrand_wrt_mode_action_ratio (A : ℝ) (hA : 0 < A) :
    deriv (fun A ↦ log A + 1 / A - 1) A = (A - 1) / A ^ 2 := by
  have hder : HasDerivAt (fun A ↦ log A + 1 / A - 1) _ A :=
    (((hasDerivAt_id' _).log (by positivity)).fun_add ((hasDerivAt_const _ 1).fun_div (hasDerivAt_id' _) (by positivity))).sub_const 1
  rw [hder.deriv]
  field_simp
  ring

/-- The contribution of one component to the drift rate of Φ along steered paths, zu + z²/2, equals (z + u)²/2 minus the steering cost u²/2. -/
theorem drift_of_phi_eq_half_square_sub_steering_cost (z u : ℝ) :
    z * u + z ^ 2 / 2 = (z + u) ^ 2 / 2 - u ^ 2 / 2 := by
  ring

end PolaronEnergyBoundModeIntegrandAnd
